import Mathlib

/-!
# Width and shift of a depression under epitaxial growth: straight walls and rim fans

A long depression in silicon, of rim-to-rim width W1, depth d1 and wall slopes −s1 (left) and +s1 (right), is overgrown epitaxially. The vertical growth rate is assumed to depend only on the slope: it is V0, Vp, Vm at slopes 0, +s1, −s1. After time t the flat surface has grown by H1 = V0·t. The height h above the initial top surface obeys ∂h/∂H1 = v(∂h/∂x), where x runs across the depression from its initial centre and v is the growth rate divided by V0. Depth means H1−h. With p or q a slope, the assumed quadratic law is v(p) = 1+a1·p+b1·p²; the cubic law adds c1·p³. Each rim opens into a fan of characteristics x = ±W1/2−H1·v′(p), along which the slope p is constant. All variables except q are taken positive.
-/

open Real

namespace WidthAndShiftOfADepression

/-- The line of the right straight wall, h = s1·(x − W1/2) + Vp·t, lies d1/2 below the flat surface at x = (W1 − d1/s1)/2 − (Vp − V0)·t/s1. -/
theorem right_straight_wall_half_depth_point (t s1 d1 W1 V0 Vp : ℝ) (ht : 0 < t) (hs1 : 0 < s1) (hd1 : 0 < d1) (hW1 : 0 < W1)
    (hV0 : 0 < V0) (hVp : 0 < Vp) :
    s1 * ((W1 - d1 / s1) / 2 - (Vp - V0) * t / s1 - W1 / 2) + Vp * t = V0 * t - d1 / 2 := by
  field_simp
  ring

/-- The line of the left straight wall, h = −s1·(x + W1/2) + Vm·t, lies d1/2 below the flat surface at x = −[(W1 − d1/s1)/2 − (Vm − V0)·t/s1]. -/
theorem left_straight_wall_half_depth_point (t s1 d1 W1 V0 Vm : ℝ) (ht : 0 < t) (hs1 : 0 < s1) (hd1 : 0 < d1) (hW1 : 0 < W1)
    (hV0 : 0 < V0) (hVm : 0 < Vm) :
    (-s1) * ((-((W1 - d1 / s1) / 2 - (Vm - V0) * t / s1)) + W1 / 2) + Vm * t = V0 * t - d1 / 2 := by
  field_simp
  ring

/-- The position of the half-depth point on the right wall line minus that on the left wall line changes by −(Vp + Vm − 2·V0)/(s1·V0) per unit thickness grown. -/
theorem straight_wall_width_change_per_thickness (t s1 d1 W1 V0 Vp Vm : ℝ) (ht : 0 < t) (hs1 : 0 < s1) (hd1 : 0 < d1) (hW1 : 0 < W1)
    (hV0 : 0 < V0) (hVp : 0 < Vp) (hVm : 0 < Vm) :
    deriv (fun t ↦ (W1 - d1 / s1) / 2 - (Vp - V0) * t / s1 + ((W1 - d1 / s1) / 2 - (Vm - V0) * t / s1)) t / V0 = (-(Vp + Vm - 2 * V0)) / (s1 * V0) := by
  have hder : HasDerivAt (fun t ↦ (W1 - d1 / s1) / 2 - (Vp - V0) * t / s1 + ((W1 - d1 / s1) / 2 - (Vm - V0) * t / s1)) _ t :=
    ((((hasDerivAt_id' _).const_mul (Vp - V0)).div_const s1).const_sub ((W1 - d1 / s1) / 2)).fun_add ((((hasDerivAt_id' _).const_mul (Vm - V0)).div_const s1).const_sub ((W1 - d1 / s1) / 2))
  rw [hder.deriv]
  ring

/-- The midpoint of the half-depth points on the two straight wall lines moves by −(Vp − Vm)/(2·s1·V0) per unit thickness grown. -/
theorem straight_wall_centre_shift_per_thickness (t s1 d1 W1 V0 Vp Vm : ℝ) (ht : 0 < t) (hs1 : 0 < s1) (hd1 : 0 < d1) (hW1 : 0 < W1)
    (hV0 : 0 < V0) (hVp : 0 < Vp) (hVm : 0 < Vm) :
    deriv (fun t ↦ ((W1 - d1 / s1) / 2 - (Vp - V0) * t / s1 - ((W1 - d1 / s1) / 2 - (Vm - V0) * t / s1)) / 2) t / V0 = (-(Vp - Vm)) / (2 * s1 * V0) := by
  have hder : HasDerivAt (fun t ↦ ((W1 - d1 / s1) / 2 - (Vp - V0) * t / s1 - ((W1 - d1 / s1) / 2 - (Vm - V0) * t / s1)) / 2) _ t :=
    (((((hasDerivAt_id' _).const_mul (Vp - V0)).div_const s1).const_sub ((W1 - d1 / s1) / 2)).fun_sub ((((hasDerivAt_id' _).const_mul (Vm - V0)).div_const s1).const_sub ((W1 - d1 / s1) / 2))).div_const 2
  rw [hder.deriv]
  ring

/-- For the quadratic law, the straight-wall expression for the width change per unit thickness equals −2·b1·s1. -/
theorem straight_wall_width_rate_for_quadratic_law (a1 b1 s1 : ℝ) (ha1 : 0 < a1) (hb1 : 0 < b1) (hs1 : 0 < s1) :
    (-(1 + a1 * s1 + b1 * s1 ^ 2 + (1 + a1 * (-s1) + b1 * (-s1) ^ 2) - 2)) / s1 = (-2) * b1 * s1 := by
  field_simp
  ring

/-- For the quadratic law, on the characteristic x = W1/2 − H1·(a1 + 2·b1·p) that leaves the right rim with slope p > 0, the depth (W1/2 − x − a1·H1)²/(4·b1·H1) of the right fan parabola equals b1·p²·H1. -/
theorem right_fan_parabola_depth_on_characteristic (p a1 b1 W1 H1 : ℝ) (hp : 0 < p) (ha1 : 0 < a1) (hb1 : 0 < b1) (hW1 : 0 < W1)
    (hH1 : 0 < H1) :
    (W1 / 2 - (W1 / 2 - H1 * (a1 + 2 * b1 * p)) - a1 * H1) ^ 2 / (4 * b1 * H1) = b1 * p ^ 2 * H1 := by
  field_simp
  ring

/-- The right fan parabola h = H1 − (W1/2 − x − a1·H1)²/(4·b1·H1) satisfies the growth equation with the quadratic law at every x > 0. -/
theorem right_fan_parabola_satisfies_growth_equation (x a1 b1 W1 H1 : ℝ) (hx : 0 < x) (ha1 : 0 < a1) (hb1 : 0 < b1) (hW1 : 0 < W1)
    (hH1 : 0 < H1) :
    deriv (fun H1 ↦ H1 - (W1 / 2 - x - a1 * H1) ^ 2 / (4 * b1 * H1)) H1 = 1 + a1 * deriv (fun x ↦ H1 - (W1 / 2 - x - a1 * H1) ^ 2 / (4 * b1 * H1)) x + b1 * (deriv (fun x ↦ H1 - (W1 / 2 - x - a1 * H1) ^ 2 / (4 * b1 * H1)) x) ^ 2 := by
  have hder1 : HasDerivAt (fun H1 ↦ H1 - (W1 / 2 - x - a1 * H1) ^ 2 / (4 * b1 * H1)) _ H1 :=
    (hasDerivAt_id' _).fun_sub (((((hasDerivAt_id' _).const_mul a1).const_sub (W1 / 2 - x)).fun_pow 2).fun_div ((hasDerivAt_id' _).const_mul (4 * b1)) (by positivity))
  have hder2 : HasDerivAt (fun x ↦ H1 - (W1 / 2 - x - a1 * H1) ^ 2 / (4 * b1 * H1)) _ x :=
    (((((hasDerivAt_id' _).const_sub (W1 / 2)).sub_const (a1 * H1)).fun_pow 2).div_const (4 * b1 * H1)).const_sub H1
  rw [hder1.deriv, hder2.deriv]
  field_simp
  ring

/-- The left fan parabola h = H1 − (W1/2 + x + a1·H1)²/(4·b1·H1), continued to x > 0, satisfies the growth equation with the quadratic law there. -/
theorem left_fan_parabola_satisfies_growth_equation_at_positive_x (x a1 b1 W1 H1 : ℝ) (hx : 0 < x) (ha1 : 0 < a1) (hb1 : 0 < b1) (hW1 : 0 < W1)
    (hH1 : 0 < H1) :
    deriv (fun H1 ↦ H1 - (W1 / 2 + x + a1 * H1) ^ 2 / (4 * b1 * H1)) H1 = 1 + a1 * deriv (fun x ↦ H1 - (W1 / 2 + x + a1 * H1) ^ 2 / (4 * b1 * H1)) x + b1 * (deriv (fun x ↦ H1 - (W1 / 2 + x + a1 * H1) ^ 2 / (4 * b1 * H1)) x) ^ 2 := by
  have hder1 : HasDerivAt (fun H1 ↦ H1 - (W1 / 2 + x + a1 * H1) ^ 2 / (4 * b1 * H1)) _ H1 :=
    (hasDerivAt_id' _).fun_sub (((((hasDerivAt_id' _).const_mul a1).const_add (W1 / 2 + x)).fun_pow 2).fun_div ((hasDerivAt_id' _).const_mul (4 * b1)) (by positivity))
  have hder2 : HasDerivAt (fun x ↦ H1 - (W1 / 2 + x + a1 * H1) ^ 2 / (4 * b1 * H1)) _ x :=
    (((((hasDerivAt_id' _).const_add (W1 / 2)).add_const (a1 * H1)).fun_pow 2).div_const (4 * b1 * H1)).const_sub H1
  rw [hder1.deriv, hder2.deriv]
  field_simp
  ring

/-- For the quadratic law, the line of the right straight wall has depth b1·s1²·H1 at its junction with the fan, x = W1/2 − H1·(a1 + 2·b1·s1). -/
theorem right_straight_wall_depth_at_fan_junction (a1 b1 s1 W1 H1 : ℝ) (ha1 : 0 < a1) (hb1 : 0 < b1) (hs1 : 0 < s1) (hW1 : 0 < W1)
    (hH1 : 0 < H1) :
    H1 - (s1 * (W1 / 2 - H1 * (a1 + 2 * b1 * s1) - W1 / 2) + H1 * (1 + a1 * s1 + b1 * s1 ^ 2)) = b1 * s1 ^ 2 * H1 := by
  ring

/-- At the junction x = W1/2 − H1·(a1 + 2·b1·s1), the right fan parabola has slope s1, the slope of the right straight wall. -/
theorem right_fan_parabola_has_wall_slope_at_junction (a1 b1 s1 W1 H1 : ℝ) (ha1 : 0 < a1) (hb1 : 0 < b1) (hs1 : 0 < s1) (hW1 : 0 < W1)
    (hH1 : 0 < H1) :
    deriv (fun x ↦ H1 - (W1 / 2 - x - a1 * H1) ^ 2 / (4 * b1 * H1)) (W1 / 2 - H1 * (a1 + 2 * b1 * s1)) = s1 := by
  have hder : HasDerivAt (fun x ↦ H1 - (W1 / 2 - x - a1 * H1) ^ 2 / (4 * b1 * H1)) _ (W1 / 2 - H1 * (a1 + 2 * b1 * s1)) :=
    (((((hasDerivAt_id' _).const_sub (W1 / 2)).sub_const (a1 * H1)).fun_pow 2).div_const (4 * b1 * H1)).const_sub H1
  rw [hder.deriv]
  field_simp
  ring

/-- For the cubic law, the straight-wall expression for the centre shift per unit thickness equals −(a1 + c1·s1²). -/
theorem straight_wall_shift_rate_for_cubic_law (a1 b1 c1 s1 : ℝ) (ha1 : 0 < a1) (hb1 : 0 < b1) (hc1 : 0 < c1) (hs1 : 0 < s1) :
    (-(1 + a1 * s1 + b1 * s1 ^ 2 + c1 * s1 ^ 3 - (1 + a1 * (-s1) + b1 * (-s1) ^ 2 + c1 * (-s1) ^ 3))) / (2 * s1) = -(a1 + c1 * s1 ^ 2) := by
  field_simp
  ring

/-- For the cubic law, the expression q·v′(q) − v(q) + 1, which gives the depth per unit thickness on the fan characteristic of slope q, equals b1·q² + 2·c1·q³. -/
theorem fan_depth_per_thickness_for_cubic_law (a1 b1 c1 q : ℝ) (ha1 : 0 < a1) (hb1 : 0 < b1) (hc1 : 0 < c1) :
    q * deriv (fun q ↦ 1 + a1 * q + b1 * q ^ 2 + c1 * q ^ 3) q - (1 + a1 * q + b1 * q ^ 2 + c1 * q ^ 3) + 1 = b1 * q ^ 2 + 2 * c1 * q ^ 3 := by
  have hder : HasDerivAt (fun q ↦ 1 + a1 * q + b1 * q ^ 2 + c1 * q ^ 3) _ q :=
    ((((hasDerivAt_id' _).const_mul a1).const_add 1).fun_add (((hasDerivAt_id' _).fun_pow 2).const_mul b1)).fun_add (((hasDerivAt_id' _).fun_pow 3).const_mul c1)
  rw [hder.deriv]
  ring

end WidthAndShiftOfADepression
